import Mathlib

/-!
# Bitline precharge at half the supply voltage: cell restore and line coupling

Two bitlines of a memory, each with capacitance Cl to ground, are precharged to a common level. Sensing then drives one line to the constant supply voltage Vd and the other to ground. Every step runs to its end, no current passes straight from supply to ground, and the energy for driving control gates is not counted.

In the first theorem, a storage cell of capacitance Cx, charged to Vd, is connected to a line precharged to Vd/2; vshare is their common voltage after charge sharing. Coupling between the lines is left out.

In the second, there is no cell, and Cm is the coupling capacitance between the two lines. The supply energy per cycle is (Cl/2 + Cm)·Vd² with precharge to Vd/2 by equalisation, and (Cl + Cm)·Vd² with precharge to Vd.
-/

open Real

namespace BitlinePrechargeAtHalfTheSupply

/-- The charge that raises the line and the connected cell from their shared voltage to the supply voltage is Cl·Vd/2, whatever the capacitance of the cell. -/
theorem restore_charge_independent_of_cell_capacitance (Cl Vd Cx vshare : ℝ) (hCl : 0 < Cl) (hVd : 0 < Vd) (hCx : 0 < Cx)
    (evshare : vshare = (Cl * Vd / 2 + Cx * Vd) / (Cl + Cx)) :
    (Cl + Cx) * (Vd - vshare) = Cl * Vd / 2 := by
  subst evshare
  field_simp
  ring

/-- The ratio of the supply energy with half-voltage precharge to that with full-voltage precharge exceeds 1/2 by Cm/(2(Cl + Cm)). -/
theorem energy_ratio_excess_over_half_with_coupling (Cl Cm : ℝ) (hCl : 0 < Cl) (hCm : 0 < Cm) :
    (Cl / 2 + Cm) / (Cl + Cm) - 1 / 2 = Cm / (2 * (Cl + Cm)) := by
  field_simp
  ring

end BitlinePrechargeAtHalfTheSupply
